import Mathlib

/-!
# Radiative loss and linear step response of a heated wafer

A wafer of thickness d, density ρ and specific heat c has uniform absolute temperature T. Both faces are opaque and grey, with constant emissivity ε, and radiate to cold surroundings; other losses are neglected. Per unit plan area (the area of one face), the energy balance is b·dT/dt = q − 2aT⁴. Here t is time, q is the absorbed heater power per plan area, b = ρcd is the heat capacity per plan area, and a = εσ, with σ the Stefan–Boltzmann constant. Linearising about a steady temperature T₀ gives b·dθ/dt = u − gθ, where θ = T − T₀, u is a constant step in q applied at t = 0, and g = 8aT₀³ is the linearised loss coefficient of both faces. The gain is 1/g and the time constant is b/g. The theorems take T, a, g, b, u and t as positive.
-/

open Real

namespace RadiativeLossAndLinearStepResponse

/-- The flux aT⁴ radiated by a single face has derivative 4aT³ with respect to the temperature T. -/
theorem one_face_loss_temperature_derivative (T a : ℝ) (hT : 0 < T) (ha : 0 < a) :
    deriv (fun T ↦ a * T ^ 4) T = 4 * a * T ^ 3 := by
  have hder : HasDerivAt (fun T ↦ a * T ^ 4) _ T :=
    ((hasDerivAt_id' _).fun_pow 4).const_mul a
  rw [hder.deriv]
  ring

/-- The power 2aT⁴ radiated by both faces per unit plan area has derivative 8aT³ with respect to the temperature T. -/
theorem two_face_loss_temperature_derivative (T a : ℝ) (hT : 0 < T) (ha : 0 < a) :
    deriv (fun T ↦ 2 * a * T ^ 4) T = 8 * a * T ^ 3 := by
  have hder : HasDerivAt (fun T ↦ 2 * a * T ^ 4) _ T :=
    ((hasDerivAt_id' _).fun_pow 4).const_mul (2 * a)
  rw [hder.deriv]
  ring

/-- The temperature rise θ(t) = (u/g)(1 − exp(−gt/b)) satisfies the linearised energy balance b·dθ/dt = u − gθ at every time t > 0. -/
theorem step_response_satisfies_linearised_balance (g b u t : ℝ) (hg : 0 < g) (hb : 0 < b) (hu : 0 < u) (ht : 0 < t) :
    b * deriv (fun t ↦ u / g * (1 - exp ((-g) * t / b))) t = u - g * (u / g * (1 - exp ((-g) * t / b))) := by
  have hder : HasDerivAt (fun t ↦ u / g * (1 - exp ((-g) * t / b))) _ t :=
    ((((hasDerivAt_id' _).const_mul (-g)).div_const b).exp.const_sub 1).const_mul (u / g)
  rw [hder.deriv]
  field_simp
  ring

end RadiativeLossAndLinearStepResponse
